import Mathlib

/-!
# Response of the electron current ratio in a magnetron

In a straight section of a magnetron racetrack, the magnetic field B lies parallel to the target. The electrons are in a steady state with uniform temperature and scalar pressure, and inertia, viscosity and the momentum supplied by ionisation are left out. Nothing varies along the azimuthal direction, there is no electric field along it, and there is no flow along B. Friction is isotropic, against a gas at rest.

The electron cyclotron frequency is w = eB/mₑ, and v is the collision frequency with the gas. A Bohm term b·w is added to it, with a constant coefficient b, so the total collision frequency is v + b·w. Where the cross-field current density is not zero, the magnitude of the azimuthal current density divided by that of the cross-field one is w/(v + b·w), the current ratio.
-/

open Real

namespace ResponseOfTheElectronCurrentRatio

/-- The relative change of the current ratio per small relative change of the cyclotron frequency, at fixed v and b, equals the share of gas collisions in the total collision frequency. -/
theorem relative_response_of_current_ratio_to_cyclotron_frequency (w v b : ℝ) (hw : 0 < w) (hv : 0 < v) (hb : 0 < b) :
    w * deriv (fun w ↦ log (w / (v + b * w))) w = v / (v + b * w) := by
  have hder : HasDerivAt (fun w ↦ log (w / (v + b * w))) _ w :=
    ((hasDerivAt_id' _).fun_div (((hasDerivAt_id' _).const_mul b).const_add v) (by positivity)).log (by positivity)
  rw [hder.deriv]
  field_simp
  ring

/-- The relative change of the current ratio per small relative change of the gas collision frequency, at fixed w and b, equals minus the share of gas collisions in the total collision frequency. -/
theorem relative_response_of_current_ratio_to_gas_collision_frequency (w v b : ℝ) (hw : 0 < w) (hv : 0 < v) (hb : 0 < b) :
    v * deriv (fun v ↦ log (w / (v + b * w))) v = (-v) / (v + b * w) := by
  have hder : HasDerivAt (fun v ↦ log (w / (v + b * w))) _ v :=
    ((hasDerivAt_const _ w).fun_div ((hasDerivAt_id' _).add_const (b * w)) (by positivity)).log (by positivity)
  rw [hder.deriv]
  field_simp
  ring

end ResponseOfTheElectronCurrentRatio
